import Mathlib

/-!
# Square-lattice antiferromagnet: canting energy, spin-wave corrections and error propagation

Spins of length Ss on a square lattice, with zs neighbours each, are coupled antiferromagnetically by Js > 0 (each bond counted once). A field perpendicular to the staggered moment has the Zeeman energy hs = gμ_B B and cants the spins towards it by θ.

First-order spin-wave theory, with y = 1/(2S), multiplies the classical stiffness by 1 − (ns − xs)y and the classical transverse susceptibility by 1 − (ns + xs)y. Here xs = 1 − ⟨ε⟩ and ns = ⟨1/ε⟩ − 1 are Brillouin-zone averages, with ε = √(1 − γ²) and γ = (cos k_x a + cos k_y a)/2.

From the measured spin-wave velocity times ħ, va, the lattice spacing aa and the spin moment per site along a given field, ma, the coupling J follows as a constant times va/aa and the g-factor as a constant times √(va·ma/aa). The independent standard errors of va and aa are sv and sa.
-/

open Real

namespace SquareLatticeAntiferromagnetCantingEnergySpin

/-- At the canting angle with sin θ = h/(2zJS), the classical energy per site, −zJS² cos 2θ/2 − hS sin θ, equals its zero-field value −zJS²/2 lowered by h²/(4zJ). -/
theorem classical_energy_at_canting_angle (Js Ss zs hs : ℝ) (hJs : 0 < Js) (hSs : 0 < Ss) (hzs : 0 < zs) (hhs : 0 < hs) :
    (-zs) * Js * Ss ^ 2 * (1 - 2 * (hs / (2 * zs * Js * Ss)) ^ 2) / 2 - hs * Ss * (hs / (2 * zs * Js * Ss)) = (-zs) * Js * Ss ^ 2 / 2 - hs ^ 2 / (4 * zs * Js) := by
  field_simp
  ring

/-- The ratio of the stiffness factor to the susceptibility factor has the derivative 2ξ with respect to 1/(2S) at 1/(2S) = 0, where ξ is xs. -/
theorem deriv_stiffness_susceptibility_factor_ratio_at_zero (xs ns : ℝ) (hxs : 0 < xs) (hns : 0 < ns) (hne : 1 - (ns + xs) * 0 ≠ 0) :
    deriv (fun y ↦ (1 - (ns - xs) * y) / (1 - (ns + xs) * y)) 0 = 2 * xs := by
  have hder : HasDerivAt (fun y ↦ (1 - (ns - xs) * y) / (1 - (ns + xs) * y)) _ 0 :=
    (((hasDerivAt_id' _).const_mul (ns - xs)).const_sub 1).fun_div (((hasDerivAt_id' _).const_mul (ns + xs)).const_sub 1) (by positivity)
  rw [hder.deriv]
  ring

/-- For va/aa and √(va·ma/aa), to which J and g are proportional, the linearly propagated covariance is half their product times the sum of the squared relative errors of va and aa. -/
theorem propagated_covariance_of_coupling_and_g_factor (va aa ma sv sa : ℝ) (hva : 0 < va) (haa : 0 < aa) (hma : 0 < ma) (hsv : 0 < sv)
    (hsa : 0 < sa) :
    deriv (fun va ↦ va / aa) va * deriv (fun va ↦ √(va * ma / aa)) va * sv ^ 2 + deriv (fun aa ↦ va / aa) aa * deriv (fun aa ↦ √(va * ma / aa)) aa * sa ^ 2 = va / aa * √(va * ma / aa) / 2 * ((sv / va) ^ 2 + (sa / aa) ^ 2) := by
  have hder1 : HasDerivAt (fun va ↦ va / aa) _ va :=
    (hasDerivAt_id' _).div_const aa
  have hder2 : HasDerivAt (fun va ↦ √(va * ma / aa)) _ va :=
    (((hasDerivAt_id' _).mul_const ma).div_const aa).sqrt (by positivity)
  have hder3 : HasDerivAt (fun aa ↦ va / aa) _ aa :=
    (hasDerivAt_const _ va).fun_div (hasDerivAt_id' _) (by positivity)
  have hder4 : HasDerivAt (fun aa ↦ √(va * ma / aa)) _ aa :=
    ((hasDerivAt_const _ (va * ma)).fun_div (hasDerivAt_id' _) (by positivity)).sqrt (by positivity)
  rw [hder1.deriv, hder2.deriv, hder3.deriv, hder4.deriv]
  grind

end SquareLatticeAntiferromagnetCantingEnergySpin
